import Mathlib

/-!
# First anharmonic correction to an oscillator's partition function: covariance and cubic terms

A coordinate x of mass m is in thermal equilibrium, at inverse temperature β, in the well V = ½mω²x² + g₃x³/3! + …. Its partition function Z is a periodic path integral in y = x/ℓ, with ℓ² = ħ/(2mω).

Here z = βħω, t is ω times imaginary time, ks stands for coth(z/2), and p = g₃ℓ³/(ħω) is the dimensionless cubic coupling.

The following are taken as given. The harmonic covariance is G(t) = ⟨y(t)y(0)⟩ = cosh(z/2 − t)/sinh(z/2) for 0 ≤ t ≤ z. At order p², Wick pairings contribute z·p²·ks²/4 to ln Z when one pair joins the two cubic vertices, and z·p²·(ks² − 2/3)/6 when three do. A constant displacement y₀ adds z·y₀²/4 to the action divided by ħ and, to first order, z·p·ks·y₀/2 to half the logarithm of the periodic fluctuation determinant.
-/

open Real

namespace FirstAnharmonicCorrectionToAnOscillator

/-- For z > 0, the expression cosh(z/2 − t)/sinh(z/2) for the harmonic covariance has derivative −1 with respect to t at t = 0. -/
theorem covariance_slope_at_zero_eq_neg_one (z : ℝ) (hz : 0 < z) :
    deriv (fun t ↦ cosh (z / 2 - t) / sinh (z / 2)) 0 = -1 := by
  have hder : HasDerivAt (fun t ↦ cosh (z / 2 - t) / sinh (z / 2)) _ 0 :=
    ((hasDerivAt_id' _).const_sub (z / 2)).cosh.div_const (sinh (z / 2))
  rw [hder.deriv]
  field_simp
  ring

/-- The coefficients of z·p² in ln Z from one joining pair, ks²/4, and from three joining pairs, (ks² − 2/3)/6, add up to (15·ks² − 4)/36. -/
theorem sum_of_cubic_pairing_coefficients (ks : ℝ) (hks : 0 < ks) :
    ks ^ 2 / 4 + (ks ^ 2 - 2 / 3) / 6 = (15 * ks ^ 2 - 4) / 36 := by
  ring

/-- At the constant displacement y₀ = −p·ks, the action term z·y₀²/4 and the determinant term z·p·ks·y₀/2 add up to −z·p²·ks²/4. -/
theorem action_plus_determinant_shift_at_displacement (z ks p : ℝ) (hz : 0 < z) (hks : 0 < ks) :
    z * ((-p) * ks) ^ 2 / 4 + z * p * ks * ((-p) * ks) / 2 = (-z) * p ^ 2 * ks ^ 2 / 4 := by
  ring

end FirstAnharmonicCorrectionToAnOscillator
